import Mathlib

/-!
# Line and space widths in repeated spacer pitch division

A grating has parallel lines (mandrels) of width w, spaces of width g and pitch p = w + g. A spacer cycle leaves a strip (spacer) of width t on each vertical sidewall, then removes the mandrels. Neighbouring spacers are assumed not to touch, and they become the next cycle's mandrels. A removed mandrel leaves a core space of width w; the opening between spacers of neighbouring mandrels is the gap space. The output is a grating when these spaces are equal. Going backward one cycle between gratings maps (w, g) to (g, g + 2w); a is the constant in a combination g + a·w sought to scale by a fixed factor under this step. The symbol hh is the target half-pitch, the intended width of all final lines and spaces, and d is the first mandrel's actual width minus its design width.
-/

open Real

namespace LineAndSpaceWidthsInRepeated

/-- With one mandrel centred at 0 and the next at w + g, the opening between the facing spacer edges at w/2 + t and w + g − w/2 − t has width g − 2t. -/
theorem gap_space_eq_space_sub_twice_film (w g t : ℝ) (hw : 0 < w) (hg : 0 < g) (ht : 0 < t) :
    w + g - w / 2 - t - (w / 2 + t) = g - 2 * t := by
  ring

/-- For the film thickness (g − w)/2, the gap space has the same width w as the core space. -/
theorem gap_space_eq_core_space_for_matched_film (w g : ℝ) (hw : 0 < w) (hg : 0 < g) :
    g - 2 * ((g - w) / 2) = w := by
  ring

/-- With the space written as g = p − w, the film thickness (g − w)/2 equals p/2 − w. -/
theorem matched_film_eq_half_pitch_sub_mandrel_width (w p : ℝ) (hw : 0 < w) (hp : 0 < p) :
    (p - w - w) / 2 = p / 2 - w := by
  ring

/-- The polynomial a(1 + a) − 2, whose vanishing is the condition for g + a·w to scale by a fixed factor in a backward step, factors as (a − 1)(a + 2). -/
theorem scaling_condition_polynomial_factors (a : ℝ) :
    a * (1 + a) - 2 = (a - 1) * (a + 2) := by
  ring

/-- With each film readjusted so that the new line width is p/2 − w, two cycles at pitches 8·hh and 4·hh turn a first mandrel of width 3·hh + d into lines of width hh + d. -/
theorem width_error_keeps_sign_after_two_readjusted_cycles (hh d : ℝ) (hhh : 0 < hh) :
    4 * hh / 2 - (8 * hh / 2 - (3 * hh + d)) = hh + d := by
  ring

/-- With each film readjusted so that the new line width is p/2 − w, three cycles at pitches 16·hh, 8·hh and 4·hh turn a first mandrel of width 5·hh + d into lines of width hh − d. -/
theorem width_error_flips_sign_after_three_readjusted_cycles (hh d : ℝ) (hhh : 0 < hh) :
    4 * hh / 2 - (8 * hh / 2 - (16 * hh / 2 - (5 * hh + d))) = hh - d := by
  ring

end LineAndSpaceWidthsInRepeated
